import Mathlib

/-!
# Centring errors in a train of multilayer mirrors

Light meets several multilayer mirrors in succession, each once, so their intensity reflectivities multiply. Each reflectivity is a Gaussian function of wavelength, with the same peak value and the same rms width wd for all mirrors. The detuning x is the wavelength minus the design wavelength. The centre error of a mirror is the detuning at which its reflectivity peaks. Centre errors are independent Gaussian variables with mean zero and standard deviation sg.

For a train of three mirrors, d1, d2 and d3 are the centre errors and dbar is their arithmetic mean. For a single mirror, the centre error is a. The sums of squares below come from the exponents of these Gaussians.
-/

open Real

namespace CentringErrorsInATrainOf

/-- For three mirrors, the sum of the squared detunings from the individual peaks equals three times the squared detuning from the mean centre, plus the sum of the squared deviations of the centre errors from their mean. -/
theorem sum_sq_detunings_eq_mean_part_add_spread (x d1 d2 d3 dbar : ℝ) (edbar : dbar = (d1 + d2 + d3) / 3) :
    (x - d1) ^ 2 + (x - d2) ^ 2 + (x - d3) ^ 2 = 3 * (x - dbar) ^ 2 + (d1 - dbar) ^ 2 + (d2 - dbar) ^ 2 + (d3 - dbar) ^ 2 := by
  subst edbar
  ring

/-- For three mirrors, the squared differences between the centre errors, summed over all pairs, equal three times the sum of the squared deviations from the mean centre error. -/
theorem sum_sq_pair_differences_eq_three_mul_spread (d1 d2 d3 dbar : ℝ) (edbar : dbar = (d1 + d2 + d3) / 3) :
    (d1 - d2) ^ 2 + (d1 - d3) ^ 2 + (d2 - d3) ^ 2 = 3 * ((d1 - dbar) ^ 2 + (d2 - dbar) ^ 2 + (d3 - dbar) ^ 2) := by
  subst edbar
  ring

/-- The squared detuning from one mirror's peak divided by wd², plus its squared centre error divided by sg², equals a multiple of a single square containing the centre error, plus x² / (wd² + sg²). -/
theorem complete_square_in_centre_error (x a wd sg : ℝ) (hwd : 0 < wd) (hsg : 0 < sg) :
    (x - a) ^ 2 / wd ^ 2 + a ^ 2 / sg ^ 2 = (1 / sg ^ 2 + 1 / wd ^ 2) * (a - x / ((1 / sg ^ 2 + 1 / wd ^ 2) * wd ^ 2)) ^ 2 + x ^ 2 / (wd ^ 2 + sg ^ 2) := by
  field_simp
  ring

end CentringErrorsInATrainOf
